import Mathlib

/-!
# Energy prefactors and a core coefficient of the Ginzburg–Landau vortex

A straight Ginzburg–Landau vortex has order parameter ψ = ψ₀f(ρ)exp(−inθ), with winding number n, ρ = r/λ and ψ₀² = |α|/β. Relative to the uniform state, its free-energy density contains the condensation term (α²/2β)(1 − f²)² and the gradient term (ħ²ψ₀²/2m*)(df/dr)². The area element is 2πλ²ρ dρ.

Here al is |α| = −α, be is β, ms is the pair mass m*, hb is ħ, ph is the flux quantum Φ₀ and m0 is μ₀, all positive. The squared penetration depth λ² is lamsq, the squared coherence length ξ² is xisq, and κ = λ/ξ.

The expansion near the axis, f = aρⁿ[1 − (κ² + nb₀)ρ²/(4(n + 1)) + …], is taken as given, with a constant and b₀ the axial value of the reduced field b = 2πλ²B/Φ₀. At κ² = 1/2, the Bogomolny equation b = (1 − f²)/2 gives b₀ = 1/2.
-/

open Real

namespace EnergyPrefactorsAndACoreCoefficient

/-- With λ² = m*Φ₀²β/(4π²ħ²μ₀|α|), the coefficient 2πλ²ħ²ψ₀²/(2m*λ²) of (df/dρ)² ρ dρ in the energy per unit length equals Φ₀²/(4πμ₀λ²). -/
theorem gradient_energy_prefactor (al be ms hb ph m0 lamsq : ℝ) (hal : 0 < al) (hbe : 0 < be) (hms : 0 < ms) (hhb : 0 < hb)
    (hph : 0 < ph) (hm0 : 0 < m0)
    (elamsq : lamsq = ms * ph ^ 2 * be / (4 * π ^ 2 * hb ^ 2 * m0 * al)) :
    2 * π * lamsq * hb ^ 2 * (al / be) / (2 * ms * lamsq) = ph ^ 2 / (4 * π * m0 * lamsq) := by
  subst elamsq
  field_simp

/-- With λ² = m*Φ₀²β/(4π²ħ²μ₀|α|) and ξ² = ħ²/(2m*|α|), the coefficient 2πλ²α²/(2β) of (1 − f²)² ρ dρ in the energy per unit length equals Φ₀²/(4πμ₀λ²) times κ²/2, where κ² = λ²/ξ². -/
theorem condensation_energy_prefactor (al be ms hb ph m0 lamsq xisq : ℝ) (hal : 0 < al) (hbe : 0 < be) (hms : 0 < ms)
    (hhb : 0 < hb) (hph : 0 < ph) (hm0 : 0 < m0)
    (elamsq : lamsq = ms * ph ^ 2 * be / (4 * π ^ 2 * hb ^ 2 * m0 * al))
    (exisq : xisq = hb ^ 2 / (2 * ms * al)) :
    2 * π * lamsq * al ^ 2 / (2 * be) = ph ^ 2 / (4 * π * m0 * lamsq) * (lamsq / xisq) / 2 := by
  subst exisq elamsq
  field_simp

/-- At κ² = 1/2 and b₀ = 1/2, the expression (κ² + nb₀)/(4(n + 1)), which multiplies −ρ² in the bracket of the core expansion, equals 1/8 for every n > 0. -/
theorem core_coefficient_at_bogomolny_point_eq_one_eighth (n : ℝ) (hn : 0 < n) :
    (1 / 2 + n / 2) / (4 * (n + 1)) = 1 / 8 := by
  field_simp
  ring

end EnergyPrefactorsAndACoreCoefficient
